import Mathlib

/-!
# Deal–Grove oxidation with an added growth rate: reciprocal rates and time offset

An oxide film grows at constant temperature and oxidant pressure, at a rate that depends only on its thickness x. The growth rate is the Deal–Grove rate Bs/(2x + As) plus a positive added rate. As and Bs are the positive constants of the Deal–Grove law x² + As·x = Bs·(t + τ), with time t and time offset τ. At a given thickness, us is the reciprocal of the Deal–Grove rate, (2x + As)/Bs, and ds is the added rate. Ks is the positive coefficient of an added rate of the form Ks/(2x + As)³. The running offset is the Deal–Grove time (x² + As·x)/Bs minus the actual time needed to grow from zero thickness to x. Its derivative with respect to x is the reciprocal Deal–Grove rate minus the reciprocal total rate.
-/

open Real

namespace DealGroveOxidationWithAnAdded

/-- The reciprocal Deal–Grove rate minus the reciprocal total rate equals us²·ds/(1 + us·ds), where ds is the added rate. -/
theorem reciprocal_rate_difference_eq (us ds : ℝ) (hus : 0 < us) (hds : 0 < ds) :
    us - 1 / (1 / us + ds) = us ^ 2 * ds / (1 + us * ds) := by
  field_simp
  ring

/-- For the added rate Ks/(2x + As)³, the derivative of the logarithmic expression with respect to the thickness x is the reciprocal Deal–Grove rate minus the reciprocal total rate. -/
theorem deriv_log_offset_for_inverse_cube_added_rate (x As Bs Ks : ℝ) (hx : 0 < x) (hAs : 0 < As) (hBs : 0 < Bs) (hKs : 0 < Ks) :
    deriv (fun x ↦ Ks / (4 * Bs ^ 2) * log (((2 * x + As) ^ 2 + Ks / Bs) / (As ^ 2 + Ks / Bs))) x = (2 * x + As) / Bs - 1 / (Bs / (2 * x + As) + Ks / (2 * x + As) ^ 3) := by
  have hder : HasDerivAt (fun x ↦ Ks / (4 * Bs ^ 2) * log (((2 * x + As) ^ 2 + Ks / Bs) / (As ^ 2 + Ks / Bs))) _ x :=
    (((((((hasDerivAt_id' _).const_mul 2).add_const As).fun_pow 2).add_const (Ks / Bs)).div_const (As ^ 2 + Ks / Bs)).log (by positivity)).const_mul (Ks / (4 * Bs ^ 2))
  rw [hder.deriv]
  field_simp
  ring

end DealGroveOxidationWithAnAdded
